import Mathlib

/-!
# Pressure on a misfitting elastic sphere: a one-mode spring model

A sphere (radius a, volume Vs, bulk modulus Kp) with linear misfit strain e, positive if oversized, is bonded to an infinite matrix (bulk modulus K, shear modulus G, Young's modulus Em, Poisson's ratio nuM). Both are isotropic and linear elastic; strains are small. The trial radial displacement at radius r is xr inside and xa(a/r)ⁿ outside, with n > 1/2 for finite energy. Particle and matrix then act as springs of stiffness 3Kp and kms = 4G + Ms(n−2)²/(2n−1), where Ms = K + 4G/3. The amplitude x at force balance is xs, the corresponding particle pressure is ps, and pp is the pressure for n = 2. In the energy density identity, s1 and s2 are the radial and hoop elastic strains; in the dilatation theorem, they are the coefficients of the displacement u = s1·r + s2/r².
-/

open Real

namespace PressureOnAMisfittingElasticSphere

/-- For radial strain s1 and two equal hoop strains s2, the elastic energy density written as a dilatation part plus a shear part equals the Lamé form with constants K − 2G/3 and G. -/
theorem energy_density_bulk_shear_form_eq_lame_form (K G s1 s2 : ℝ) (hK : 0 < K) (hG : 0 < G) :
    K * (s1 + 2 * s2) ^ 2 / 2 + 2 * G * (s1 - s2) ^ 2 / 3 = (K - 2 * G / 3) * (s1 + 2 * s2) ^ 2 / 2 + G * (s1 ^ 2 + 2 * s2 ^ 2) := by
  ring

/-- The coefficient of Vs·x² in the matrix energy of the trial field, given as the sum of its dilatation and shear contributions, equals 3/2 times the matrix stiffness kms. -/
theorem matrix_energy_coefficient_eq_three_halves_stiffness (K G n Ms kms : ℝ) (hK : 0 < K) (hG : 0 < G) (hn : 0 < n) (hne : 2 * n - 1 ≠ 0)
    (eMs : Ms = K + 4 * G / 3) (ekms : kms = 4 * G + Ms * (n - 2) ^ 2 / (2 * n - 1)) :
    3 * (K * (n - 2) ^ 2 / 2 + 2 * G * (n + 1) ^ 2 / 3) / (2 * n - 1) = 3 * kms / 2 := by
  subst ekms eMs
  grind

/-- At the amplitude xs = 3Kp·e/(3Kp + kms), the particle pressure 3Kp(e − xs) equals ps = e/(1/(3Kp) + 1/kms), the load on the two springs in series. -/
theorem particle_pressure_eq_series_spring_pressure (K G Kp e n Ms kms ps xs : ℝ) (hK : 0 < K) (hG : 0 < G) (hKp : 0 < Kp) (hn : 0 < n)
    (hne : 2 * n - 1 ≠ 0) (hne1 : 1 / (3 * Kp) + 1 / kms ≠ 0) (hne2 : kms ≠ 0)
    (hne3 : 3 * Kp + kms ≠ 0) (eMs : Ms = K + 4 * G / 3)
    (ekms : kms = 4 * G + Ms * (n - 2) ^ 2 / (2 * n - 1))
    (eps : ps = e / (1 / (3 * Kp) + 1 / kms)) (exs : xs = 3 * Kp * e / (3 * Kp + kms)) :
    3 * Kp * (e - xs) = ps := by
  subst exs eps ekms eMs
  grind

/-- At the amplitude xs, the spring energies of the particle and the matrix add up to (3/2)·Vs·ps·e. -/
theorem total_energy_eq_three_halves_volume_pressure_misfit (a K G Kp e n Vs Ms kms ps xs : ℝ) (ha : 0 < a) (hK : 0 < K) (hG : 0 < G) (hKp : 0 < Kp)
    (hn : 0 < n) (hne : 2 * n - 1 ≠ 0) (hne1 : 1 / (3 * Kp) + 1 / kms ≠ 0) (hne2 : kms ≠ 0)
    (hne3 : 3 * Kp + kms ≠ 0) (eVs : Vs = 4 * π * a ^ 3 / 3) (eMs : Ms = K + 4 * G / 3)
    (ekms : kms = 4 * G + Ms * (n - 2) ^ 2 / (2 * n - 1))
    (eps : ps = e / (1 / (3 * Kp) + 1 / kms)) (exs : xs = 3 * Kp * e / (3 * Kp + kms)) :
    3 * (4 * π * a ^ 3 / 3) * (3 * Kp * (xs - e) ^ 2 + (4 * G + (K + 4 * G / 3) * (n - 2) ^ 2 / (2 * n - 1)) * xs ^ 2) / 2 = 3 * Vs * ps * e / 2 := by
  subst exs eps ekms eMs eVs
  grind

/-- With the interface stresses of the matrix, −pp radially and pp/2 in both hoop directions, Hooke's expression for the hoop strain equals pp(1 + nuM)/(2Em). -/
theorem matrix_hoop_strain_at_interface (Em pp nuM : ℝ) (hEm : 0 < Em) (hnuM : 0 < nuM) :
    (pp / 2 - nuM * ((-pp) + pp / 2)) / Em = pp * (1 + nuM) / (2 * Em) := by
  ring

/-- For the radial displacement u = s1·r + s2/r², the dilatation du/dr + 2u/r equals the constant 3·s1 at every r > 0. -/
theorem radial_solution_has_uniform_dilatation (r s1 s2 : ℝ) (hr : 0 < r) :
    deriv (fun r ↦ s1 * r + s2 / r ^ 2) r + 2 * (s1 * r + s2 / r ^ 2) / r = 3 * s1 := by
  have hder : HasDerivAt (fun r ↦ s1 * r + s2 / r ^ 2) _ r :=
    ((hasDerivAt_id' _).const_mul s1).fun_add ((hasDerivAt_const _ s2).fun_div ((hasDerivAt_id' _).fun_pow 2) (by positivity))
  rw [hder.deriv]
  field_simp
  ring

end PressureOnAMisfittingElasticSphere
